import Mathlib

/-!
# Algebraic steps toward the Barker–Glover formula for two-body Coulomb levels

A Dirac lepton (mass m) is bound by one-photon exchange to a nucleus (mass M, charge Ze, spin 0 or ½), with Zα ≪ 1 and μ = mM/(m+M). The hyperfine-averaged first-order shifts, in units of μ(Zα)⁴/(2n³) and without finite nuclear size, are taken as given: kinetic (xs³+ys³)(3/(4n)−1/lam); orbit–orbit es·(2/n−3/lam), plus 2es in S states; spin–orbit (xs²+2es)(1/lam−1/k) outside S states; and, in S states only, Darwin xs² and nuclear Darwin–Foldy zt·ys². Here n is the principal quantum number, ll the orbital one, lam = ll+½, and k = j+½, where j couples ll with the lepton spin. The mass ratios are xs = μ/m, ys = μ/M and es = xs·ys = μ/(m+M); zt is 1 for nuclear spin ½ and 0 for spin 0. Finally, xa and xb are a spinless nucleus's energies before and after the exchange.
-/

open Real

namespace AlgebraicStepsTowardTheBarkerGlover

/-- The square of the factor (xa+xb)/(2√(xa·xb)) in the transition charge of a spinless nucleus equals 1 + (xa−xb)²/(4·xa·xb). -/
theorem spinless_charge_factor_squared (xa xb : ℝ) (hxa : 0 < xa) (hxb : 0 < xb) :
    (xa + xb) ^ 2 / (4 * xa * xb) = 1 + (xa - xb) ^ 2 / (4 * xa * xb) := by
  field_simp
  ring

/-- For ll > 0 and j = ll+½, the eigenvalue ll of the spin–orbit operator σ·L, divided by ll(ll+1)(ll+½), equals 2(1/lam − 1/k) with k = ll+1. -/
theorem spin_orbit_factor_for_j_eq_l_plus_half (ll : ℝ) (hll : 0 < ll) :
    ll / (ll * (ll + 1) * (ll + 1 / 2)) = 2 * (1 / (ll + 1 / 2) - 1 / (ll + 1)) := by
  field_simp
  ring

/-- For ll > 0 and j = ll−½, the eigenvalue −(ll+1) of σ·L, divided by ll(ll+1)(ll+½), equals 2(1/lam − 1/k) with k = ll. -/
theorem spin_orbit_factor_for_j_eq_l_minus_half (ll : ℝ) (hll : 0 < ll) :
    (-(ll + 1)) / (ll * (ll + 1) * (ll + 1 / 2)) = 2 * (1 / (ll + 1 / 2) - 1 / ll) := by
  field_simp
  ring

/-- The kinetic, orbit–orbit and spin–orbit shifts of a state with ll ≥ 1 add up to 3/(4n) − 1/k − es/(4n) + ys²(1/k − 1/lam). -/
theorem sum_of_shifts_for_non_s_states (n k lam ys xs es : ℝ) (hn : 0 < n) (hk : 0 < k) (hlam : 0 < lam) (hys : 0 < ys)
    (exs : xs = 1 - ys) (ees : es = xs * ys) :
    (xs ^ 3 + ys ^ 3) * (3 / (4 * n) - 1 / lam) + es * (2 / n - 3 / lam) + (xs ^ 2 + 2 * es) * (1 / lam - 1 / k) = 3 / (4 * n) - 1 / k - es / (4 * n) + ys ^ 2 * (1 / k - 1 / lam) := by
  subst ees exs
  ring

/-- For an S state (lam = ½, k = 1) and zt > 0, as for nuclear spin ½, the kinetic, orbit–orbit, Darwin and Darwin–Foldy shifts add up to 3/(4n) − 1 − es/(4n) + ys²(zt − 1). -/
theorem sum_of_shifts_for_s_states (n zt ys xs es : ℝ) (hn : 0 < n) (hzt : 0 < zt) (hys : 0 < ys) (exs : xs = 1 - ys)
    (ees : es = xs * ys) :
    (xs ^ 3 + ys ^ 3) * (3 / (4 * n) - 2) + es * (2 / n - 6 + 2) + xs ^ 2 + zt * ys ^ 2 = 3 / (4 * n) - 1 - es / (4 * n) + ys ^ 2 * (1 - 2 + zt) := by
  subst ees exs
  ring

/-- At ys = 1 and es = 0, the values for an infinitely heavy lepton, the terms in 1/k cancel in the summed shift for ll > 0. What remains is 3/(4n) − 1/(ll+½), the form of the Klein–Gordon term of order (Zα)⁴. -/
theorem summed_shift_independent_of_j_at_infinite_lepton_mass (n k ll : ℝ) (hn : 0 < n) (hk : 0 < k) (hll : 0 < ll) :
    3 / (4 * n) - 1 / k - (1 - 1) * 1 / (4 * n) + 1 ^ 2 * (1 / k - 1 / (ll + 1 / 2)) = 3 / (4 * n) - 1 / (ll + 1 / 2) := by
  ring

/-- For ll > 0, the mean of the summed shifts for k = ll and k = ll+1, with weights 2k, equals (3−es)/(4n) − 1/(ll+½). The masses enter this expression only through the symmetric ratio es. -/
theorem summed_shift_averaged_over_lepton_spin (n ll ys xs es : ℝ) (hn : 0 < n) (hll : 0 < ll) (hys : 0 < ys) (exs : xs = 1 - ys)
    (ees : es = xs * ys) :
    (2 * ll * (3 / (4 * n) - 1 / ll - (1 - ys) * ys / (4 * n) + ys ^ 2 * (1 / ll - 1 / (ll + 1 / 2))) + 2 * (ll + 1) * (3 / (4 * n) - 1 / (ll + 1) - (1 - ys) * ys / (4 * n) + ys ^ 2 * (1 / (ll + 1) - 1 / (ll + 1 / 2)))) / (4 * ll + 2) = (3 - es) / (4 * n) - 1 / (ll + 1 / 2) := by
  subst ees exs
  field_simp
  ring

end AlgebraicStepsTowardTheBarkerGlover
